import Mathlib

/-!
# Critical thickness ratio for complete consumption of a film reacting with a solid layer

A film A (initial thickness hA, molar volume VA) lies on a layer B (hB, VB) in a closed planar stack of pure solids at constant temperature and pressure; only bulk Gibbs energies count. Amounts and Gibbs energies are per unit area. The reaction a A + b B → products has extent xi and product volume W per mole of reaction; nu is the coefficient of a single product P, and potA, potB, potP are chemical potentials. A favourable reaction runs until a reactant is exhausted. The initial ratio hA/hB is rr, and the critical ratio, at which both reactants run out together, is rk = a·VA/(b·VB). When both AB and AB₂ can form, x1 and x2 are their respective amounts, ga and gb their molar Gibbs energies of formation, and nA and nB the initial amounts of A and B.
-/

open Real

namespace CriticalThicknessRatioForCompleteConsumption

/-- For a single product, the derivative of the Gibbs energy of the stack with respect to the extent xi is the reaction Gibbs energy nu·potP − a·potA − b·potB, which does not depend on xi. -/
theorem gibbs_slope_eq_reaction_gibbs_energy (a b VA VB hA hB xi nu potA potB potP : ℝ) (ha : 0 < a) (hb : 0 < b) (hVA : 0 < VA)
    (hVB : 0 < VB) (hhA : 0 < hA) (hhB : 0 < hB) (hxi : 0 < xi) (hnu : 0 < nu) :
    deriv (fun xi ↦ (hA / VA - a * xi) * potA + (hB / VB - b * xi) * potB + nu * xi * potP) xi = nu * potP - a * potA - b * potB := by
  have hder : HasDerivAt (fun xi ↦ (hA / VA - a * xi) * potA + (hB / VB - b * xi) * potB + nu * xi * potP) _ xi :=
    (((((hasDerivAt_id' _).const_mul a).const_sub (hA / VA)).mul_const potA).fun_add ((((hasDerivAt_id' _).const_mul b).const_sub (hB / VB)).mul_const potB)).fun_add (((hasDerivAt_id' _).const_mul nu).mul_const potP)
  rw [hder.deriv]
  ring

/-- The extent hA/(a·VA) at which A runs out, divided by the extent hB/(b·VB) at which B runs out, equals the initial thickness ratio divided by the critical ratio. -/
theorem exhaustion_extent_ratio_eq_thickness_ratio_div_critical (a b VA VB hA hB : ℝ) (ha : 0 < a) (hb : 0 < b) (hVA : 0 < VA) (hVB : 0 < VB)
    (hhA : 0 < hA) (hhB : 0 < hB) :
    hA / (a * VA) / (hB / (b * VB)) = hA / hB / (a * VA / (b * VB)) := by
  ring

/-- At the extent where B runs out, the expression hA − a·VA·xi for the thickness of A equals hA minus the critical ratio times hB. -/
theorem film_thickness_when_layer_exhausted (a b VA VB hA hB : ℝ) (ha : 0 < a) (hb : 0 < b) (hVA : 0 < VA) (hVB : 0 < VB)
    (hhA : 0 < hA) (hhB : 0 < hB) :
    hA - a * VA * (hB / (b * VB)) = hA - a * VA / (b * VB) * hB := by
  ring

/-- At the extent where A runs out, the expression hB − b·VB·xi for the thickness of B equals hB minus the quotient of hA and the critical ratio. -/
theorem layer_thickness_when_film_exhausted (a b VA VB hA hB : ℝ) (ha : 0 < a) (hb : 0 < b) (hVA : 0 < VA) (hVB : 0 < VB)
    (hhA : 0 < hA) (hhB : 0 < hB) :
    hB - b * VB * (hA / (a * VA)) = hB - hA / (a * VA / (b * VB)) := by
  field_simp

/-- At extent xi, the thicknesses of A, B and the products add up to the initial height hA + hB plus xi times the volume change per mole of reaction, W − (a·VA + b·VB). -/
theorem stack_height_eq_initial_height_add_volume_change (a b VA VB hA hB W xi : ℝ) (ha : 0 < a) (hb : 0 < b) (hVA : 0 < VA) (hVB : 0 < VB)
    (hhA : 0 < hA) (hhB : 0 < hB) (hW : 0 < W) (hxi : 0 < xi) :
    hA - a * VA * xi + (hB - b * VB * xi) + W * xi = hA + hB + (W - (a * VA + b * VB)) * xi := by
  ring

/-- The expression (1 + rk)/(1 + rr)·rr/rk, which is the fraction of the initial height that reacts below the critical ratio, has the derivative (1 + rk)/(rk·(1 + rr)²) with respect to rr. -/
theorem reacted_fraction_slope_below_critical_ratio (rr rk : ℝ) (hrr : 0 < rr) (hrk : 0 < rk) :
    deriv (fun rr ↦ (1 + rk) / (1 + rr) * rr / rk) rr = (1 + rk) / (rk * (1 + rr) ^ 2) := by
  have hder : HasDerivAt (fun rr ↦ (1 + rk) / (1 + rr) * rr / rk) _ rr :=
    (((hasDerivAt_const _ (1 + rk)).fun_div ((hasDerivAt_id' _).const_add 1) (by positivity)).fun_mul (hasDerivAt_id' _)).div_const rk
  rw [hder.deriv]
  field_simp
  ring

/-- The expression (1 + rk)/(1 + rr), which is the fraction of the initial height that reacts above the critical ratio, has the derivative −(1 + rk)/(1 + rr)² with respect to rr. -/
theorem reacted_fraction_slope_above_critical_ratio (rr rk : ℝ) (hrr : 0 < rr) (hrk : 0 < rk) :
    deriv (fun rr ↦ (1 + rk) / (1 + rr)) rr = (-(1 + rk)) / (1 + rr) ^ 2 := by
  have hder : HasDerivAt (fun rr ↦ (1 + rk) / (1 + rr)) _ rr :=
    (hasDerivAt_const _ (1 + rk)).fun_div ((hasDerivAt_id' _).const_add 1) (by positivity)
  rw [hder.deriv]
  ring

/-- With both AB and AB₂ admitted, the Gibbs energy ga·x1 + gb·x2, measured from the unreacted stack, equals the constant gb·nA plus −gb times the amount of unreacted A plus ga − gb times the amount of AB. -/
theorem gibbs_energy_in_terms_of_unreacted_a_and_ab (nA x1 x2 ga gb : ℝ) (hnA : 0 < nA) (hx1 : 0 < x1) (hx2 : 0 < x2) :
    gb * nA + (-gb) * (nA - x1 - x2) + (ga - gb) * x1 = ga * x1 + gb * x2 := by
  ring

/-- The Gibbs energy ga·x1 + gb·x2 equals the constant (2·ga − gb)·nA + (gb − ga)·nB plus gb − 2·ga times the amount of unreacted A plus ga − gb times the amount of unreacted B. -/
theorem gibbs_energy_in_terms_of_unreacted_a_and_unreacted_b (nA nB x1 x2 ga gb : ℝ) (hnA : 0 < nA) (hnB : 0 < nB) (hx1 : 0 < x1) (hx2 : 0 < x2) :
    (2 * ga - gb) * nA + (gb - ga) * nB + (gb - 2 * ga) * (nA - x1 - x2) + (ga - gb) * (nB - x1 - 2 * x2) = ga * x1 + gb * x2 := by
  ring

/-- The Gibbs energy ga·x1 + gb·x2 equals the constant ga·nB plus −ga times the amount of unreacted B plus gb − 2·ga times the amount of AB₂. -/
theorem gibbs_energy_in_terms_of_unreacted_b_and_ab2 (nB x1 x2 ga gb : ℝ) (hnB : 0 < nB) (hx1 : 0 < x1) (hx2 : 0 < x2) :
    ga * nB + (-ga) * (nB - x1 - 2 * x2) + (gb - 2 * ga) * x2 = ga * x1 + gb * x2 := by
  ring

/-- The ratio of the initial amounts of A and B equals the initial thickness ratio divided by twice the critical ratio VA/(2·VB) of the reaction A + 2 B → AB₂. -/
theorem amount_ratio_eq_thickness_ratio_div_twice_critical (VA VB hA hB : ℝ) (hVA : 0 < VA) (hVB : 0 < VB) (hhA : 0 < hA) (hhB : 0 < hB) :
    hA / VA / (hB / VB) = hA / hB / (2 * VA / (2 * VB)) := by
  ring

end CriticalThicknessRatioForCompleteConsumption
